import Mathlib

/-!
# Wear of a spring-loaded flat contact under Archard's law

A flat pad of constant area As slides a distance x over a flat counterface, pressed by a linear spring of stiffness ks with fixed anchor and initial load Ns. The pad wears uniformly and quasi-statically by Archard's law: As·dh/dx = Ks·N, with wear depth h, contact load N and constant wear coefficient Ks (volume per load and distance). Wear relaxes the spring: without adhesion or counterface wear, N = Ns − ks·h. The constant Coulomb friction coefficient is fs. The service distance is the distance at which the load falls to the least working load Nm; ds = Ns/ks is the initial spring compression. In one variant the counterface also wears, with coefficient Kt, uniformly over track area At, and both depths relax the spring. In another, a constant adhesive force Fs adds to the load while contact is unbroken.
-/

open Real

namespace WearOfASpringLoadedFlat

/-- For x > 0, the depth h = (Ns/ks)·(1 − exp(−Ks·ks·x/As)) satisfies Archard's law with the relaxing spring load, As·dh/dx = Ks·(Ns − ks·h). -/
theorem wear_depth_satisfies_archard_law (x ks Ks As Ns : ℝ) (hx : 0 < x) (hks : 0 < ks) (hKs : 0 < Ks) (hAs : 0 < As)
    (hNs : 0 < Ns) :
    As * deriv (fun x ↦ Ns / ks * (1 - exp ((-Ks) * ks * x / As))) x = Ks * (Ns - ks * (Ns / ks * (1 - exp ((-Ks) * ks * x / As)))) := by
  have hder : HasDerivAt (fun x ↦ Ns / ks * (1 - exp ((-Ks) * ks * x / As))) _ x :=
    ((((hasDerivAt_id' _).const_mul ((-Ks) * ks)).div_const As).exp.const_sub 1).const_mul (Ns / ks)
  rw [hder.deriv]
  field_simp
  ring

/-- At the wear depth h = (Ns/ks)·(1 − exp(−Ks·ks·x/As)), the spring load Ns − ks·h equals Ns·exp(−Ks·ks·x/As). -/
theorem spring_load_decays_exponentially (x ks Ks As Ns : ℝ) (hx : 0 < x) (hks : 0 < ks) (hKs : 0 < Ks) (hAs : 0 < As)
    (hNs : 0 < Ns) :
    Ns - ks * (Ns / ks * (1 - exp ((-Ks) * ks * x / As))) = Ns * exp ((-Ks) * ks * x / As) := by
  field_simp
  ring

/-- The logarithm of the friction force fs·Ns·exp(−Ks·ks·x/As) has slope −Ks·ks/As with respect to the sliding distance x, independent of the friction coefficient and the initial load. -/
theorem log_friction_force_has_constant_slope (x ks Ks As Ns fs : ℝ) (hx : 0 < x) (hks : 0 < ks) (hKs : 0 < Ks) (hAs : 0 < As)
    (hNs : 0 < Ns) (hfs : 0 < fs) :
    deriv (fun x ↦ log (fs * Ns * exp ((-Ks) * ks * x / As))) x = (-Ks) * ks / As := by
  have hder : HasDerivAt (fun x ↦ log (fs * Ns * exp ((-Ks) * ks * x / As))) _ x :=
    ((((hasDerivAt_id' _).const_mul ((-Ks) * ks)).div_const As).exp.const_mul (fs * Ns)).log (by positivity)
  rw [hder.deriv]
  field_simp

/-- At fixed initial compression ds, the derivative of the service distance (As/(Ks·ks))·ln(ks·ds/Nm) with respect to the stiffness ks is (As/(Ks·ks²))·(1 − ln(ks·ds/Nm)). -/
theorem service_distance_stiffness_derivative_at_fixed_compression (ks Ks As Nm ds : ℝ) (hks : 0 < ks) (hKs : 0 < Ks) (hAs : 0 < As) (hNm : 0 < Nm)
    (hds : 0 < ds) :
    deriv (fun ks ↦ As / (Ks * ks) * log (ks * ds / Nm)) ks = As / (Ks * ks ^ 2) * (1 - log (ks * ds / Nm)) := by
  have hder : HasDerivAt (fun ks ↦ As / (Ks * ks) * log (ks * ds / Nm)) _ ks :=
    ((hasDerivAt_const _ As).fun_div ((hasDerivAt_id' _).const_mul Ks) (by positivity)).fun_mul ((((hasDerivAt_id' _).mul_const ds).div_const Nm).log (by positivity))
  rw [hder.deriv]
  field_simp
  ring

/-- When both bodies wear, the total depth u = (Ns/ks)·(1 − exp(−ks·(Ks/As + Kt/At)·x)) satisfies the summed wear equation du/dx = (Ks/As + Kt/At)·(Ns − ks·u) for x > 0. -/
theorem total_depth_satisfies_two_body_wear_equation (x ks Ks As Ns Kt At : ℝ) (hx : 0 < x) (hks : 0 < ks) (hKs : 0 < Ks) (hAs : 0 < As)
    (hNs : 0 < Ns) (hKt : 0 < Kt) (hAt : 0 < At) :
    deriv (fun x ↦ Ns / ks * (1 - exp ((-ks) * (Ks / As + Kt / At) * x))) x = (Ks / As + Kt / At) * (Ns - ks * (Ns / ks * (1 - exp ((-ks) * (Ks / As + Kt / At) * x)))) := by
  have hder : HasDerivAt (fun x ↦ Ns / ks * (1 - exp ((-ks) * (Ks / As + Kt / At) * x))) _ x :=
    (((hasDerivAt_id' _).const_mul ((-ks) * (Ks / As + Kt / At))).exp.const_sub 1).const_mul (Ns / ks)
  rw [hder.deriv]
  field_simp
  ring

/-- If both bodies have the wear coefficient Ks, the counterface's share of the total depth wear rate, (Ks/At)/(Ks/As + Ks/At), equals As/(As + At). -/
theorem counterface_share_of_wear_rate_for_equal_coefficients (Ks As At : ℝ) (hKs : 0 < Ks) (hAs : 0 < As) (hAt : 0 < At) :
    Ks / At / (Ks / As + Ks / At) = As / (As + At) := by
  field_simp
  ring

/-- For x > 0, the depth h = ((Ns + Fs)/ks)·(1 − exp(−Ks·ks·x/As)) satisfies Archard's law with the constant adhesion Fs added to the spring load, As·dh/dx = Ks·(Ns + Fs − ks·h). -/
theorem wear_depth_with_adhesion_satisfies_archard_law (x ks Ks As Ns Fs : ℝ) (hx : 0 < x) (hks : 0 < ks) (hKs : 0 < Ks) (hAs : 0 < As)
    (hNs : 0 < Ns) (hFs : 0 < Fs) :
    As * deriv (fun x ↦ (Ns + Fs) / ks * (1 - exp ((-Ks) * ks * x / As))) x = Ks * (Ns + Fs - ks * ((Ns + Fs) / ks * (1 - exp ((-Ks) * ks * x / As)))) := by
  have hder : HasDerivAt (fun x ↦ (Ns + Fs) / ks * (1 - exp ((-Ks) * ks * x / As))) _ x :=
    ((((hasDerivAt_id' _).const_mul ((-Ks) * ks)).div_const As).exp.const_sub 1).const_mul ((Ns + Fs) / ks)
  rw [hder.deriv]
  field_simp
  ring

end WearOfASpringLoadedFlat
